import Mathlib

/-!
# Carrier emission and capture at the interface states of a gated silicon diode

Interface states under the gate of a silicon gated diode generate current by exchanging carriers with both bands. The states are independent one-electron levels of degeneracy one; carriers are non-degenerate, at lattice temperature T; electrons and holes share the capture coefficient cc (cross section times thermal speed). Emission rates are assumed to keep their equilibrium values under bias.

With state energy E, intrinsic level Eᵢ and equilibrium Fermi level E_F, u = (E−Eᵢ)/kT and y = (E_F−Eᵢ)/kT. nI is the intrinsic density, n and p the surface electron and hole densities; in equilibrium these are nI·exp(y) and nI·exp(−y). f0 is the Fermi occupancy, fs the stationary occupancy, lam the sum of the four capture and emission rates. en, ep and rn are one state's electron emission, hole emission and electron capture rates. Jumps are memoryless; at an inverted surface hole capture is neglected.
-/

open Real

namespace CarrierEmissionAndCaptureAtThe

/-- With the Fermi occupancy f0, the electron emission rate required by detailed balance, cc·nI·exp(y)·(1 − f0)/f0, equals cc·nI·exp(u), which does not contain the Fermi level. -/
theorem electron_emission_rate_independent_of_fermi_level (u y cc nI f0 : ℝ) (hcc : 0 < cc) (hnI : 0 < nI) (ef0 : f0 = 1 / (1 + exp (u - y))) :
    cc * nI * exp y * (1 - f0) / f0 = cc * nI * exp u := by
  subst ef0
  simp only [Real.exp_add, Real.exp_sub, Real.exp_neg]
  field_simp
  ring

/-- With the Fermi occupancy f0, the hole emission rate required by detailed balance, cc·nI·exp(−y)·f0/(1 − f0), equals cc·nI·exp(−u), which does not contain the Fermi level. -/
theorem hole_emission_rate_independent_of_fermi_level (u y cc nI f0 : ℝ) (hcc : 0 < cc) (hnI : 0 < nI) (hne : 1 - f0 ≠ 0)
    (ef0 : f0 = 1 / (1 + exp (u - y))) :
    cc * nI * exp (-y) * f0 / (1 - f0) = cc * nI * exp (-u) := by
  subst ef0
  simp only [Real.exp_add, Real.exp_sub, Real.exp_neg]
  field_simp
  ring

/-- The sum lam of the capture and emission rates for electrons and holes equals 2·cc·nI·((n + p)/(2·nI) + cosh u). -/
theorem sum_of_four_rates_in_cosh_form (u n p cc nI lam : ℝ) (hn : 0 < n) (hp : 0 < p) (hcc : 0 < cc) (hnI : 0 < nI)
    (elam : lam = cc * (n + p) + cc * nI * exp u + cc * nI * exp (-u)) :
    lam = 2 * cc * nI * ((n + p) / (2 * nI) + cosh u) := by
  subst elam
  simp only [Real.sinh_eq, Real.cosh_eq, Real.tanh_eq_sinh_div_cosh]
  field_simp
  ring

/-- At the occupancy fs = (cc·n + cc·nI·exp(−u))/lam, the filling of empty states by electron capture and hole emission equals the emptying of filled states by hole capture and electron emission. -/
theorem stationary_occupancy_balances_filling_and_emptying (u n p cc nI lam fs : ℝ) (hn : 0 < n) (hp : 0 < p) (hcc : 0 < cc) (hnI : 0 < nI)
    (elam : lam = cc * (n + p) + cc * nI * exp u + cc * nI * exp (-u))
    (efs : fs = (cc * n + cc * nI * exp (-u)) / lam) :
    (cc * n + cc * nI * exp (-u)) * (1 - fs) = (cc * p + cc * nI * exp u) * fs := by
  subst efs elam
  field_simp
  ring

/-- For one electron–hole pair at an inverted surface, the mean number of attempts, taken as (ep + rn)/ep, times their mean length, taken as 1/en + 1/(ep + rn), equals the two emission waits 1/en + 1/ep plus the recapture delay rn/(en·ep). -/
theorem inversion_pair_time_eq_emission_waits_plus_recapture_delay (en ep rn : ℝ) (hen : 0 < en) (hep : 0 < ep) (hrn : 0 < rn) :
    (ep + rn) / ep * (1 / en + 1 / (ep + rn)) = 1 / en + 1 / ep + rn / (en * ep) := by
  field_simp
  ring

end CarrierEmissionAndCaptureAtThe
